import Mathlib

/-!
# Event pixel with a refractory time under a drifting slope

A noiseless, lag-free pixel follows L = ln I, with I the intensity. After each event it is held in reset, then stores the current L and fires again once L has risen by a threshold. The reconstruction adds one threshold per event and misses the change during reset.

In the first theorem, b is the threshold, w the reset time, a the slope dL/dt at an event, and q the slope's time derivative there. With L expanded to second order in time, the ratio of reconstructed to true change is F = b/(b + a·w + q·w²/2).

In the second theorem, the pixel views a spinning disc whose intensity rises linearly with angle, I ∝ 1 + k·y/z. Here y is the time since the dark edge, z the period of one turn, and k = ρ − 1, with ρ the bright-to-dark ratio.
-/

open Real

namespace EventPixelWithARefractoryTime

/-- For positive slope, threshold and reset time, the derivative of the ratio F with respect to the slope drift q, at q = 0, is −F₀·w²/(2(b + a·w)), where F₀ = b/(b + a·w) is the ratio for a steady slope. -/
theorem reconstruction_ratio_deriv_wrt_slope_drift (a b w : ℝ) (ha : 0 < a) (hb : 0 < b) (hw : 0 < w) (hne : b + a * w + 0 * w ^ 2 / 2 ≠ 0) :
    deriv (fun q ↦ b / (b + a * w + q * w ^ 2 / 2)) 0 = (-b) / (b + a * w) * w ^ 2 / (2 * (b + a * w)) := by
  have hder : HasDerivAt (fun q ↦ b / (b + a * w + q * w ^ 2 / 2)) _ 0 :=
    (hasDerivAt_const _ b).fun_div ((((hasDerivAt_id' _).mul_const (w ^ 2)).div_const 2).const_add (b + a * w)) (by positivity)
  rw [hder.deriv]
  field_simp
  ring

/-- For positive y, z and k, the log intensity ln(1 + k·y/z) of the linear wedge has derivative 1/(y + z/k) with respect to the time y. -/
theorem linear_wedge_log_intensity_slope (y z k : ℝ) (hy : 0 < y) (hz : 0 < z) (hk : 0 < k) :
    deriv (fun y ↦ log (1 + k * y / z)) y = 1 / (y + z / k) := by
  have hder : HasDerivAt (fun y ↦ log (1 + k * y / z)) _ y :=
    ((((hasDerivAt_id' _).const_mul k).div_const z).const_add 1).log (by positivity)
  rw [hder.deriv]
  field_simp
  ring

end EventPixelWithARefractoryTime
